import Mathlib

/-!
# Stress below an opening in a tensile liner

A tensile liner covers a homogeneous, isotropic, linearly elastic half-space in plane strain, except for a traction-free opening with two parallel edges. The liner exerts no normal traction. At each edge it pulls the surface away from the opening with a tangential line force of size F per unit length along the edge. Tension is positive.

For a single line force F, r is the distance from its line of action, t is the angle from the force direction into the solid, and srr is the radial stress.

For the opening, a is half the distance between the edges and z is the depth below its middle. Sxx is the normal stress there, parallel to the surface and perpendicular to the edges. The number u is the half-width divided by √3·z, and rel is Sxx at this half-width divided by Sxx at half-width √3·z, for the same z and F.
-/

open Real

namespace StressBelowAnOpeningInA

/-- The radial stress srr = −2F·cos t/(π·r) of a line force satisfies the radial equilibrium equation ∂srr/∂r + srr/r = 0, which holds for a purely radial stress without body force. -/
theorem line_force_stress_satisfies_radial_equilibrium (r t F srr : ℝ) (hr : 0 < r) (ht : 0 < t) (hF : 0 < F)
    (esrr : srr = (-2) * F * cos t / (π * r)) :
    deriv (fun r ↦ (-2) * F * cos t / (π * r)) r + srr / r = 0 := by
  subst esrr
  have hder : HasDerivAt (fun r ↦ (-2) * F * cos t / (π * r)) _ r :=
    (hasDerivAt_const _ ((-2) * F * cos t)).fun_div ((hasDerivAt_id' _).const_mul π) (by positivity)
  rw [hder.deriv]
  field_simp
  ring

/-- The line-force stresses of the two opposite edge forces add up to Sxx = 4F·a³/(π·(a² + z²)²) at depth z below the middle of the opening. -/
theorem mid_opening_stress_from_two_edge_forces (z a F Sxx : ℝ) (hz : 0 < z) (ha : 0 < a) (hF : 0 < F) (hne : ((-a) ^ 2 + z ^ 2) ^ 2 ≠ 0)
    (eSxx : Sxx = 4 * F * a ^ 3 / (π * (a ^ 2 + z ^ 2) ^ 2)) :
    (-(2 * F / π)) * (-a) ^ 3 / ((-a) ^ 2 + z ^ 2) ^ 2 - (-(2 * F / π)) * a ^ 3 / (a ^ 2 + z ^ 2) ^ 2 = Sxx := by
  subst eSxx
  field_simp
  ring

/-- For the half-width a = √3·z, the stress formula for Sxx gives 3√3·F/(4π·z). -/
theorem mid_opening_stress_at_half_width_sqrt_three_depth (z F : ℝ) (hz : 0 < z) (hF : 0 < F) :
    4 * F * (√3 * z) ^ 3 / (π * ((√3 * z) ^ 2 + z ^ 2) ^ 2) = 3 * √3 * F / (4 * π * z) := by
  field_simp
  rw [Real.sq_sqrt (by positivity)]
  ring

/-- The stress Sxx at half-width u·√3·z, divided by its value at half-width √3·z, is 16u³/(1 + 3u²)². -/
theorem relative_stress_for_scaled_opening (z u F rel : ℝ) (hz : 0 < z) (hu : 0 < u) (hF : 0 < F)
    (erel : rel = 16 * u ^ 3 / (1 + 3 * u ^ 2) ^ 2) :
    4 * F * (u * √3 * z) ^ 3 / (π * ((u * √3 * z) ^ 2 + z ^ 2) ^ 2) / (4 * F * (√3 * z) ^ 3 / (π * ((√3 * z) ^ 2 + z ^ 2) ^ 2)) = rel := by
  subst erel
  field_simp
  rw [Real.sq_sqrt (by positivity)]
  ring

/-- The relative stress rel for the scale factor u, divided by the relative stress for the factor 1/u, equals (1 + (u − 1)³/(1 + 3u²))². -/
theorem relative_stress_ratio_for_reciprocal_scalings (u rel : ℝ) (hu : 0 < u) (erel : rel = 16 * u ^ 3 / (1 + 3 * u ^ 2) ^ 2) :
    rel / (16 * (1 / u) ^ 3 / (1 + 3 * (1 / u) ^ 2) ^ 2) = (1 + (u - 1) ^ 3 / (1 + 3 * u ^ 2)) ^ 2 := by
  subst erel
  field_simp
  ring

end StressBelowAnOpeningInA
